import Mathlib

/-!
# Tetragonal d-orbital energies and the shift of the e_g and t₂g barycentres

A metal ion's d orbitals feel four equatorial and two axial point-charge ligands (D₄ₕ). Each ligand contributes the potential energy a₂P₂(cosγ)+a₄P₄(cosγ), with Legendre polynomials Pₖ and electron–ligand angle γ. q = Dq and qa are a₄/6 for an equatorial and an axial ligand; a2 and b2 are the respective a₂. The tetragonal parameters are sP (or s) = Ds = 2(a2−b2)/7 and tP (or t) = Dt = 4(q−qa)/7.

Kx, Kz, Kxy, Kxz (also ex, ez, exy, exz) are the energies of x²−y², z², xy and xz/yz, measured from the five-orbital mean; their expressions in Dq, Ds, Dt are premises. A barycentre is the mean energy of e_g (x²−y², z²) or t₂g (xy, xz, yz). wx, wz, wxy are wrong energies of x²−y², z², xy, obtained by holding the barycentres at the octahedral values 6Dq and −4Dq.
-/

open Real

namespace TetragonalDOrbitalEnergiesAndThe

/-- The energy of x²−y² minus that of z² is 4Ds + 5Dt. -/
theorem eg_splitting (q qa a2 b2 sP tP Kx Kz : ℝ) (hq : 0 < q) (hqa : 0 < qa) (ha2 : 0 < a2) (hb2 : 0 < b2)
    (esP : sP = 2 * (a2 - b2) / 7) (etP : tP = 4 * (q - qa) / 7)
    (eKx : Kx = 6 * q + 2 * sP - tP) (eKz : Kz = 6 * q - 2 * sP - 6 * tP) :
    Kx - Kz = 4 * sP + 5 * tP := by
  subst eKz eKx etP esP
  ring

/-- The energy of xy minus that of the xz/yz pair is 3Ds − 5Dt. -/
theorem t2g_splitting (q qa a2 b2 sP tP Kxy Kxz : ℝ) (hq : 0 < q) (hqa : 0 < qa) (ha2 : 0 < a2) (hb2 : 0 < b2)
    (esP : sP = 2 * (a2 - b2) / 7) (etP : tP = 4 * (q - qa) / 7)
    (eKxy : Kxy = (-4) * q + 2 * sP - tP) (eKxz : Kxz = (-4) * q - sP + 4 * tP) :
    Kxy - Kxz = 3 * sP - 5 * tP := by
  subst eKxz eKxy etP esP
  ring

/-- Adding half the e_g splitting to a barycentre wrongly held at 6Dq gives 6Dq + 2Ds + 5Dt/2 for x²−y². -/
theorem wrong_x2_y2_energy_from_fixed_barycentre (q s t ex ez wx : ℝ) (hq : 0 < q) (hs : 0 < s) (ht : 0 < t)
    (eex : ex = 6 * q + 2 * s - t) (eez : ez = 6 * q - 2 * s - 6 * t)
    (ewx : wx = 6 * q + (ex - ez) / 2) :
    wx = 6 * q + 2 * s + 5 * t / 2 := by
  subst ewx eez eex
  ring

/-- Subtracting half the e_g splitting from a barycentre wrongly held at 6Dq gives 6Dq − 2Ds − 5Dt/2 for z². -/
theorem wrong_z2_energy_from_fixed_barycentre (q s t ex ez wz : ℝ) (hq : 0 < q) (hs : 0 < s) (ht : 0 < t)
    (eex : ex = 6 * q + 2 * s - t) (eez : ez = 6 * q - 2 * s - 6 * t)
    (ewz : wz = 6 * q - (ex - ez) / 2) :
    wz = 6 * q - 2 * s - 5 * t / 2 := by
  subst ewz eez eex
  ring

/-- Adding two thirds of the t₂g splitting to a barycentre wrongly held at −4Dq gives −4Dq + 2Ds − 10Dt/3 for xy. -/
theorem wrong_xy_energy_from_fixed_barycentre (q s t exy exz wxy : ℝ) (hq : 0 < q) (hs : 0 < s) (ht : 0 < t)
    (eexy : exy = (-4) * q + 2 * s - t) (eexz : exz = (-4) * q - s + 4 * t)
    (ewxy : wxy = (-4) * q + 2 * (exy - exz) / 3) :
    wxy = (-4) * q + 2 * s - 10 * t / 3 := by
  subst ewxy eexz eexy
  ring

/-- The mean of the x²−y² and z² energies is 6Dq − 7Dt/2. -/
theorem eg_barycentre (q qa a2 b2 sP tP Kx Kz : ℝ) (hq : 0 < q) (hqa : 0 < qa) (ha2 : 0 < a2) (hb2 : 0 < b2)
    (esP : sP = 2 * (a2 - b2) / 7) (etP : tP = 4 * (q - qa) / 7)
    (eKx : Kx = 6 * q + 2 * sP - tP) (eKz : Kz = 6 * q - 2 * sP - 6 * tP) :
    (Kx + Kz) / 2 = 6 * q - 7 * tP / 2 := by
  subst eKz eKx etP esP
  ring

/-- The mean of the xy, xz and yz energies is −4Dq + 7Dt/3. -/
theorem t2g_barycentre (q qa a2 b2 sP tP Kxy Kxz : ℝ) (hq : 0 < q) (hqa : 0 < qa) (ha2 : 0 < a2) (hb2 : 0 < b2)
    (esP : sP = 2 * (a2 - b2) / 7) (etP : tP = 4 * (q - qa) / 7)
    (eKxy : Kxy = (-4) * q + 2 * sP - tP) (eKxz : Kxz = (-4) * q - sP + 4 * tP) :
    (Kxy + 2 * Kxz) / 3 = (-4) * q + 7 * tP / 3 := by
  subst eKxz eKxy etP esP
  ring

/-- The e_g barycentre lies above the t₂g barycentre by ten times the six-ligand average (4q + 2qa)/6. -/
theorem barycentre_gap_eq_ten_times_mean_dq (q qa a2 b2 sP tP Kx Kxy Kxz Kz : ℝ) (hq : 0 < q) (hqa : 0 < qa) (ha2 : 0 < a2)
    (hb2 : 0 < b2) (esP : sP = 2 * (a2 - b2) / 7) (etP : tP = 4 * (q - qa) / 7)
    (eKx : Kx = 6 * q + 2 * sP - tP) (eKxy : Kxy = (-4) * q + 2 * sP - tP)
    (eKxz : Kxz = (-4) * q - sP + 4 * tP) (eKz : Kz = 6 * q - 2 * sP - 6 * tP) :
    (Kx + Kz) / 2 - (Kxy + 2 * Kxz) / 3 = 10 * (4 * q + 2 * qa) / 6 := by
  subst eKz eKxz eKxy eKx etP esP
  ring

/-- The equatorial Dq minus 7Dt/12 equals the average of a₄/6 over the four equatorial and two axial ligands. -/
theorem dq_minus_seven_twelfths_dt_eq_mean_dq (q qa tP : ℝ) (hq : 0 < q) (hqa : 0 < qa) (etP : tP = 4 * (q - qa) / 7) :
    q - 7 * tP / 12 = (4 * q + 2 * qa) / 6 := by
  subst etP
  ring

/-- With Ds and Dt halved, as in a complex MA₅B, the z² energy 6Dq − 7(Ds/2)⟨P₂⟩ − 21(Dt/2)⟨P₄⟩, taken with the orbital averages ⟨P₂⟩ = ⟨P₄⟩ = 2/7, equals 6Dq − 2Ds′ − 6Dt′. Here Ds′ = (a2 − b2)/7 and Dt′ = 2(q − qa)/7. -/
theorem z2_energy_with_one_axial_ligand_replaced (q qa a2 b2 sP tP : ℝ) (hq : 0 < q) (hqa : 0 < qa) (ha2 : 0 < a2) (hb2 : 0 < b2)
    (esP : sP = 2 * (a2 - b2) / 7) (etP : tP = 4 * (q - qa) / 7) :
    6 * q - 7 * (sP / 2) * (2 / 7) - 21 * (tP / 2) * (2 / 7) = 6 * q - 2 * (a2 - b2) / 7 - 6 * (2 / 7) * (q - qa) := by
  subst etP esP
  ring

/-- With Ds and Dt halved, as in a complex MA₅B, the xz/yz energy −4Dq − 7(Ds/2)⟨P₂⟩ − 21(Dt/2)⟨P₄⟩, taken with the orbital averages ⟨P₂⟩ = 1/7 and ⟨P₄⟩ = −4/21, equals −4Dq − Ds′ + 4Dt′. Here Ds′ = (a2 − b2)/7 and Dt′ = 2(q − qa)/7. -/
theorem xz_energy_with_one_axial_ligand_replaced (q qa a2 b2 sP tP : ℝ) (hq : 0 < q) (hqa : 0 < qa) (ha2 : 0 < a2) (hb2 : 0 < b2)
    (esP : sP = 2 * (a2 - b2) / 7) (etP : tP = 4 * (q - qa) / 7) :
    (-4) * q - 7 * (sP / 2) * (1 / 7) - 21 * (tP / 2) * ((-4) / 21) = (-4) * q - (a2 - b2) / 7 + 4 * (2 / 7) * (q - qa) := by
  subst etP esP
  ring

/-- The orbital energy change for the promotion xy → x²−y² minus that for xz → z²−x² is 5(q − qa), where z²−x² has weight 3/4 on z² and 1/4 on x²−y². -/
theorem promotion_energy_difference_eq_five_times_dq_difference (q qa a2 b2 sP tP Kx Kxy Kxz Kz : ℝ) (hq : 0 < q) (hqa : 0 < qa) (ha2 : 0 < a2)
    (hb2 : 0 < b2) (esP : sP = 2 * (a2 - b2) / 7) (etP : tP = 4 * (q - qa) / 7)
    (eKx : Kx = 6 * q + 2 * sP - tP) (eKxy : Kxy = (-4) * q + 2 * sP - tP)
    (eKxz : Kxz = (-4) * q - sP + 4 * tP) (eKz : Kz = 6 * q - 2 * sP - 6 * tP) :
    Kx - Kxy - (3 * Kz / 4 + Kx / 4 - Kxz) = 5 * (q - qa) := by
  subst eKz eKxz eKxy eKx etP esP
  ring

end TetragonalDOrbitalEnergiesAndThe
